import Mathlib

/-!
# Surface condition for hole profiles in photoetching with a light grating

A thick semiconductor fills z > 0 and is etched at its plane surface z = 0 under a light pattern with lateral wavenumber K. Each absorbed photon creates one electron–hole pair. The holes move by diffusion alone, recombine in the solid and are consumed at the surface; their density is steady. The excess hole density is u₀(z) + m u_K(z) cos Kx, where m is the contrast of the light. The theorems concern the depth profiles u₀ and u_K, both written u here.

D is the diffusion coefficient of the holes, s the surface reaction velocity, al the decay constant of the absorbed light power along z, and Phi the mean number of photons absorbed per unit area and time. With the diffusion length L, kap is √(K² + 1/L²) for u_K and 1/L for u₀.
-/

open Real

namespace SurfaceConditionForHoleProfilesIn

/-- For al ≠ kap, the hole profile built from exp(−al z) and exp(−kap z) satisfies the surface condition D u′(0) = s u(0). The diffusive flux of holes to the surface equals their consumption by the surface reaction. -/
theorem surface_condition_of_hole_profile_for_distinct_decay_constants (al D s kap Phi : ℝ) (hal : 0 < al) (hD : 0 < D) (hs : 0 < s) (hkap : 0 < kap)
    (hPhi : 0 < Phi) (hne : D * (kap ^ 2 - al ^ 2) ≠ 0) :
    D * deriv (fun z ↦ al * Phi / (D * (kap ^ 2 - al ^ 2)) * (exp ((-al) * z) - (s + D * al) / (s + D * kap) * exp ((-kap) * z))) 0 = s * (al * Phi / (D * (kap ^ 2 - al ^ 2)) * (exp ((-al) * 0) - (s + D * al) / (s + D * kap) * exp ((-kap) * 0))) := by
  have hder : HasDerivAt (fun z ↦ al * Phi / (D * (kap ^ 2 - al ^ 2)) * (exp ((-al) * z) - (s + D * al) / (s + D * kap) * exp ((-kap) * z))) _ 0 :=
    (((hasDerivAt_id' _).const_mul (-al)).exp.fun_sub (((hasDerivAt_id' _).const_mul (-kap)).exp.const_mul ((s + D * al) / (s + D * kap)))).const_mul (al * Phi / (D * (kap ^ 2 - al ^ 2)))
  rw [hder.deriv]
  field_simp
  ring

/-- The hole profile for al = kap, a linear function of z times exp(−kap z), satisfies the same surface condition D u′(0) = s u(0). -/
theorem surface_condition_of_hole_profile_for_equal_decay_constants (D s kap Phi : ℝ) (hD : 0 < D) (hs : 0 < s) (hkap : 0 < kap) (hPhi : 0 < Phi) :
    D * deriv (fun z ↦ Phi / (2 * D) * (z + D / (s + D * kap)) * exp ((-kap) * z)) 0 = s * (Phi / (2 * D) * (0 + D / (s + D * kap)) * exp ((-kap) * 0)) := by
  have hder : HasDerivAt (fun z ↦ Phi / (2 * D) * (z + D / (s + D * kap)) * exp ((-kap) * z)) _ 0 :=
    (((hasDerivAt_id' _).add_const (D / (s + D * kap))).const_mul (Phi / (2 * D))).fun_mul ((hasDerivAt_id' _).const_mul (-kap)).exp
  rw [hder.deriv]
  field_simp
  ring

end SurfaceConditionForHoleProfilesIn
